import Mathlib

/-!
# Constraint virial and pressure of rigid molecules from the partition function

Consider Nm classical rigid molecules, each with nu rotational degrees of freedom, in volume Vol at inverse temperature bet = 1/(k_BT). The factor gam scales all molecular dimensions; gam = 1 is the actual size. The following are premises. With canonical partition function Z and free energy A = −(ln Z)/bet, the pressure is P = −∂A/∂Vol, and gam·∂A/∂gam is the mean virial of the constraint forces keeping the molecules rigid. For free molecules, up to a constant,

ln Z = −(Nm(3+nu)/2)·ln(bet) + Nm·ln(Vol) + nu·Nm·ln(gam),

and −∂(ln Z)/∂bet is the mean kinetic energy. For independent neutral molecules with nu = 3 in a uniform electric field E, y = μE/(k_BT), where μ is the dipole moment at actual size. The gam-dependent factor of Z per molecule is then gam³·sinh(gam·y)/(gam·y).
-/

open Real

namespace ConstraintVirialAndPressureOfRigid

/-- For free rigid molecules, −2·∂(ln Z)/∂bet, which is twice the mean kinetic energy, equals (3 + nu)·Nm/bet. -/
theorem twice_mean_kinetic_energy_of_free_molecules (gam bet Nm nu Vol : ℝ) (hgam : 0 < gam) (hbet : 0 < bet) (hNm : 0 < Nm) (hnu : 0 < nu)
    (hVol : 0 < Vol) :
    (-2) * deriv (fun bet ↦ (-Nm) * (3 + nu) / 2 * log bet + Nm * log Vol + nu * Nm * log gam) bet = (3 + nu) * Nm / bet := by
  have hder : HasDerivAt (fun bet ↦ (-Nm) * (3 + nu) / 2 * log bet + Nm * log Vol + nu * Nm * log gam) _ bet :=
    ((((hasDerivAt_id' _).log (by positivity)).const_mul ((-Nm) * (3 + nu) / 2)).add_const (Nm * log Vol)).add_const (nu * Nm * log gam)
  rw [hder.deriv]
  ring

/-- For free rigid molecules, gam·∂A/∂gam, which is the mean constraint virial, equals −nu·Nm/bet. -/
theorem mean_constraint_virial_of_free_molecules (gam bet Nm nu Vol : ℝ) (hgam : 0 < gam) (hbet : 0 < bet) (hNm : 0 < Nm) (hnu : 0 < nu)
    (hVol : 0 < Vol) :
    gam * deriv (fun gam ↦ (-((-Nm) * (3 + nu) / 2 * log bet + Nm * log Vol + nu * Nm * log gam)) / bet) gam = (-nu) * Nm / bet := by
  have hder : HasDerivAt (fun gam ↦ (-((-Nm) * (3 + nu) / 2 * log bet + Nm * log Vol + nu * Nm * log gam)) / bet) _ gam :=
    ((((hasDerivAt_id' _).log (by positivity)).const_mul (nu * Nm)).const_add ((-Nm) * (3 + nu) / 2 * log bet + Nm * log Vol)).fun_neg.div_const bet
  rw [hder.deriv]
  field_simp

/-- For free rigid molecules, −Vol·∂A/∂Vol, which is P·Vol, equals Nm/bet, independently of nu and gam. -/
theorem ideal_gas_law_for_free_rigid_molecules (gam bet Nm nu Vol : ℝ) (hgam : 0 < gam) (hbet : 0 < bet) (hNm : 0 < Nm) (hnu : 0 < nu)
    (hVol : 0 < Vol) :
    (-Vol) * deriv (fun Vol ↦ (-((-Nm) * (3 + nu) / 2 * log bet + Nm * log Vol + nu * Nm * log gam)) / bet) Vol = Nm / bet := by
  have hder : HasDerivAt (fun Vol ↦ (-((-Nm) * (3 + nu) / 2 * log bet + Nm * log Vol + nu * Nm * log gam)) / bet) _ Vol :=
    (((((hasDerivAt_id' _).log (by positivity)).const_mul Nm).const_add ((-Nm) * (3 + nu) / 2 * log bet)).add_const (nu * Nm * log gam)).fun_neg.div_const bet
  rw [hder.deriv]
  field_simp

/-- For y > 0, minus the derivative of ln[gam³·sinh(gam·y)/(gam·y)] with respect to gam at gam = 1 equals −(2 + y·coth y). This is the mean constraint virial per molecule, in units of k_BT, of independent nonlinear dipolar molecules in a uniform field. -/
theorem mean_constraint_virial_of_dipole_in_uniform_field (y : ℝ) (hy : 0 < y) :
    (-1) * deriv (fun gam ↦ log (gam ^ 3 * sinh (gam * y) / (gam * y))) 1 = -(2 + y * cosh y / sinh y) := by
  have hder : HasDerivAt (fun gam ↦ log (gam ^ 3 * sinh (gam * y) / (gam * y))) _ 1 :=
    ((((hasDerivAt_id' _).fun_pow 3).fun_mul ((hasDerivAt_id' _).mul_const y).sinh).fun_div ((hasDerivAt_id' _).mul_const y) (by positivity)).log (by positivity)
  rw [hder.deriv]
  field_simp
  ring

end ConstraintVirialAndPressureOfRigid
